import Mathlib

/-!
# Temperature and pressure dependence of a Langmuir-limited vapour etch rate

A model oxide etches in hydrogen fluoride vapour at the rate r = k₀·exp(−E/RT)·θ. The rate-limiting adsorbate is in Langmuir equilibrium on identical, independent sites, undisturbed by the reaction, with coverage θ = Kp/(1 + Kp) and K = K₀·exp(q/RT). The activation energy E, heat of adsorption q and prefactors k₀, K₀ are positive constants, and R is the gas constant. The partial pressure p stays fixed as the temperature T changes.

The theorems use x = q/RT, a = K₀p and ep = E/q. Thus θ = a·exp(x)/(1 + a·exp(x)) and r/k₀ = exp(−ep·x)·θ; log is the natural logarithm. For ep < 1/(1 + a), the rate peaks at x = L = log((1 − ep)/(ep·a)). This splits as L = Λ + b, with pressure term Λ = log(1/a) and barrier term b = log((1 − ep)/ep).
-/

open Real

namespace TemperatureAndPressureDependenceOfA

/-- At fixed pressure, the derivative of log(r/k₀) with respect to the dimensionless inverse temperature x is 1 − θ − ep. -/
theorem log_rate_slope_in_inverse_temperature (x a ep : ℝ) (hx : 0 < x) (ha : 0 < a) (hep : 0 < ep) :
    deriv (fun x ↦ log (exp ((-ep) * x) * a * exp x / (1 + a * exp x))) x = 1 - a * exp x / (1 + a * exp x) - ep := by
  have hder : HasDerivAt (fun x ↦ log (exp ((-ep) * x) * a * exp x / (1 + a * exp x))) _ x :=
    (((((hasDerivAt_id' _).const_mul (-ep)).exp.mul_const a).fun_mul (hasDerivAt_id' _).exp).fun_div (((hasDerivAt_id' _).exp.const_mul a).const_add 1) (by positivity)).log (by positivity)
  rw [hder.deriv]
  field_simp
  ring

/-- At the critical barrier ratio ep = 1/(1 + a), the argument (1 − ep)/(ep·a) of the logarithm L equals 1. -/
theorem peak_log_argument_eq_one_at_critical_barrier (a : ℝ) (ha : 0 < a) :
    (1 - 1 / (1 + a)) / (1 / (1 + a) * a) = 1 := by
  field_simp
  ring

/-- At fixed temperature, the order of the etch rate in pressure, a times the derivative of log(r/k₀) with respect to a, equals the fraction of empty sites 1 − θ. -/
theorem pressure_order_eq_one_sub_coverage (x a ep : ℝ) (hx : 0 < x) (ha : 0 < a) (hep : 0 < ep) :
    a * deriv (fun a ↦ log (exp ((-ep) * x) * a * exp x / (1 + a * exp x))) a = 1 - a * exp x / (1 + a * exp x) := by
  have hder : HasDerivAt (fun a ↦ log (exp ((-ep) * x) * a * exp x / (1 + a * exp x))) _ a :=
    ((((hasDerivAt_id' _).const_mul (exp ((-ep) * x))).mul_const (exp x)).fun_div (((hasDerivAt_id' _).mul_const (exp x)).const_add 1) (by positivity)).log (by positivity)
  rw [hder.deriv]
  field_simp

/-- At the barrier ratio ep = a/(1 + a), the barrier term b = log((1 − ep)/ep) equals the pressure term Λ = log(1/a). -/
theorem barrier_term_eq_pressure_term_at_ratio_a_div_one_add_a (a : ℝ) (ha : 0 < a) :
    log ((1 - a / (1 + a)) / (a / (1 + a))) = log (1 / a) := by
  field_simp
  ring

end TemperatureAndPressureDependenceOfA
